import Mathlib

/-!
# OPES sampling: dependence on barrier parameter, bias factor and kernel width

At its fixed point for vanishing kernel width, OPES (on-the-fly probability enhanced sampling) biases a collective variable by v = A·ln(X+exp(−d/A)). Energies are in units of kT. X = P/Z is the unbiased density P over its mean Z on the fully explored interval, d the barrier parameter, gg the bias factor γ > 1, and A = 1−1/γ. With bb the unbiased barrier, lm = ln(P_max/Z), crossover height f_c = lm+d/A and y = exp(−f_c), the residual barrier is bb/γ + A·ln[(1+exp(bb)·y)/(1+y)]. The symbol q means γ−1 or 1/γ, as each comment specifies.

For Gaussian kernels of standard deviation h in a harmonic well of thermal standard deviation u, with exp(−d/A) negligible, the sampled variance is γ_eff·u², where γ_eff = gg(1+r)/(1+gg·r) and r = h²/u². These expressions are taken as given.
-/

open Real

namespace OpesSamplingDependenceOnBarrierParameter

/-- The excess of the residual barrier over the well-tempered value bb/γ has derivative −[1/(1 + exp(−f_c)) − 1/(1 + exp(bb − f_c))] with respect to the barrier parameter d, where f_c = lm + d/A. -/
theorem residual_barrier_deriv_barrier_parameter (A d lm bb : ℝ) (hA : 0 < A) (hd : 0 < d) (hlm : 0 < lm) (hbb : 0 < bb) :
    deriv (fun d ↦ A * log ((1 + exp (bb - lm - d / A)) / (1 + exp ((-lm) - d / A)))) d = -(1 / (1 + exp ((-lm) - d / A)) - 1 / (1 + exp (bb - lm - d / A))) := by
  have hder : HasDerivAt (fun d ↦ A * log ((1 + exp (bb - lm - d / A)) / (1 + exp ((-lm) - d / A)))) _ d :=
    ((((((hasDerivAt_id' _).div_const A).const_sub (bb - lm)).exp.const_add 1).fun_div ((((hasDerivAt_id' _).div_const A).const_sub (-lm)).exp.const_add 1) (by positivity)).log (by positivity)).const_mul A
  rw [hder.deriv]
  field_simp
  ring

/-- As a function of y = exp(−f_c), the excess of the residual barrier over bb/γ has slope A(exp(bb) − 1) at y = 0, the limit of a large barrier parameter. -/
theorem residual_barrier_excess_first_order_coefficient (A bb : ℝ) (hA : 0 < A) (hbb : 0 < bb) :
    deriv (fun y ↦ A * log ((1 + exp bb * y) / (1 + y))) 0 = A * (exp bb - 1) := by
  have hder : HasDerivAt (fun y ↦ A * log ((1 + exp bb * y) / (1 + y))) _ 0 :=
    (((((hasDerivAt_id' _).const_mul (exp bb)).const_add 1).fun_div ((hasDerivAt_id' _).const_add 1) (by positivity)).log (by positivity)).const_mul A
  rw [hder.deriv]
  ring

/-- With q = γ − 1, the term d/A of the crossover height equals d + d/(γ − 1). -/
theorem crossover_height_barrier_term_split (d q : ℝ) (hd : 0 < d) (hq : 0 < q) (hne : 1 - 1 / (1 + q) ≠ 0) :
    d / (1 - 1 / (1 + q)) = d + d / q := by
  grind

/-- With q = 1/γ and with d and X held fixed, the derivative of the bias v with respect to q at q = 0 (infinite bias factor) is −[ln(X + exp(−d)) + d·exp(−d)/(X + exp(−d))]. -/
theorem bias_deriv_inverse_bias_factor_at_zero (d X : ℝ) (hd : 0 < d) (hX : 0 < X) :
    deriv (fun q ↦ (1 - q) * log (X + exp ((-d) / (1 - q)))) 0 = -(log (X + exp (-d)) + d * exp (-d) / (X + exp (-d))) := by
  have hder : HasDerivAt (fun q ↦ (1 - q) * log (X + exp ((-d) / (1 - q)))) _ 0 :=
    ((hasDerivAt_id' _).const_sub 1).fun_mul ((((hasDerivAt_const _ (-d)).fun_div ((hasDerivAt_id' _).const_sub 1) (by positivity)).exp.const_add X).log (by positivity))
  rw [hder.deriv]
  ring

/-- The derivative of the effective bias factor γ_eff with respect to the variance ratio r = h²/u² is −γ(γ − 1) at r = 0. -/
theorem effective_bias_factor_slope_at_zero_width (gg : ℝ) (hgg : 0 < gg) (hne : 1 + gg * 0 ≠ 0) :
    deriv (fun r ↦ gg * (1 + r) / (1 + gg * r)) 0 = (-gg) * (gg - 1) := by
  have hder : HasDerivAt (fun r ↦ gg * (1 + r) / (1 + gg * r)) _ 0 :=
    (((hasDerivAt_id' _).const_add 1).const_mul gg).fun_div (((hasDerivAt_id' _).const_mul gg).const_add 1) (by positivity)
  rw [hder.deriv]
  ring

/-- At r = 1/γ, the effective bias factor γ_eff equals (γ + 1)/2. -/
theorem effective_bias_factor_at_crossover_width (gg : ℝ) (hgg : 0 < gg) :
    gg * (1 + 1 / gg) / (1 + gg * (1 / gg)) = (gg + 1) / 2 := by
  field_simp
  ring

end OpesSamplingDependenceOnBarrierParameter
